import Mathlib

/-!
# Depletion width and RC time constants of a lateral pn phase shifter

A silicon rib of height hs and length Ls holds an abrupt lateral pn junction with fully ionised acceptor and donor densities Na and Nd. The depletion layer is carrier-free and sharp-edged, neutral regions are ohmic, and the drive is uniform.

Here ee is the elementary charge, q the magnitude of either side's depletion charge per unit length, xps and xns the p-side and n-side depleted widths, and Nst = Na·Nd/(Na+Nd). Cp is the differential capacitance per unit length, Rp/Ls the lateral series resistance, and Rs the source resistance. The longitudinal current is −gl·∂v/∂z, for junction signal voltage v and position z along the rib.

Modelled as two cells of length Ls/2 joined by the conductance G = 2·gl/Ls, the shifter has an even voltage mode with time constant (Rp+Rs·Ls)·Cp and an odd mode with time constant Rp·Cp/(1+4·G·Rp/Ls).
-/

open Real

namespace DepletionWidthAndRcTimeConstants

/-- The depleted widths xps = q/(ee·Na·hs) and xns = q/(ee·Nd·hs) add up to the total depletion width q/(ee·Nst·hs), where Nst = Na·Nd/(Na+Nd). -/
theorem depleted_widths_sum_with_reduced_doping (q ee hs Na Nd Nst xns xps : ℝ) (hq : 0 < q) (hee : 0 < ee) (hhs : 0 < hs) (hNa : 0 < Na)
    (hNd : 0 < Nd) (eNst : Nst = Na * Nd / (Na + Nd)) (exns : xns = q / (ee * Nd * hs))
    (exps : xps = q / (ee * Na * hs)) :
    xps + xns = q / (ee * Nst * hs) := by
  subst exps exns eNst
  field_simp
  ring

/-- With the conductance G = 2·gl/Ls between the two cells, the odd-mode time constant Rp·Cp/(1+4·G·Rp/Ls) equals Rp·Cp/(1+8·gl·Rp/Ls²). -/
theorem odd_mode_time_constant_in_terms_of_longitudinal_conduction (Rp Cp Ls gl : ℝ) (hRp : 0 < Rp) (hCp : 0 < Cp) (hLs : 0 < Ls) (hgl : 0 < gl) :
    Rp * Cp / (1 + 4 * (2 * gl / Ls) * Rp / Ls) = Rp * Cp / (1 + 8 * gl * Rp / Ls ^ 2) := by
  ring

end DepletionWidthAndRcTimeConstants
